import Mathlib

/-!
# Precursor coverage and the depletion parameter in electron-beam-induced deposition

A stationary electron beam deposits silicon oxide from tetraethoxysilane adsorbed on a flat surface, without surface diffusion. Molecules arrive with uniform flux J and stick with probability s to empty sites; the total site density is n_m. They desorb after a mean residence time τ or are dissociated with cross-section σ. The electron flux at the beam centre is f₀.

In the theorems, a = sJ/n_m is the refilling rate of an empty site, d = 1/τ the desorption rate, b = σf₀ the dissociation rate at the beam centre, t the time, and q the fraction of sites occupied at t = 0. All are taken positive.

With the beam off, the occupied fraction θ is assumed to obey dθ/dt = a(1 − θ) − d·θ. The depletion parameter is β = b/(a + d); omitting desorption from the refresh rate a + d gives β′ = b/a instead.
-/

open Real

namespace PrecursorCoverageAndTheDepletionParameter

/-- The fractional coverage θ(t) = a/(a + d) + (q − a/(a + d))·exp(−(a + d)t), which relaxes at the rate a + d, satisfies the beam-off balance dθ/dt = a(1 − θ) − d·θ for t > 0. -/
theorem exponential_relaxation_solves_beam_off_coverage_equation (a d t q : ℝ) (ha : 0 < a) (hd : 0 < d) (ht : 0 < t) (hq : 0 < q) :
    deriv (fun t ↦ a / (a + d) + (q - a / (a + d)) * exp ((-(a + d)) * t)) t = a * (1 - (a / (a + d) + (q - a / (a + d)) * exp ((-(a + d)) * t))) - d * (a / (a + d) + (q - a / (a + d)) * exp ((-(a + d)) * t)) := by
  have hder : HasDerivAt (fun t ↦ a / (a + d) + (q - a / (a + d)) * exp ((-(a + d)) * t)) _ t :=
    (((hasDerivAt_id' _).const_mul (-(a + d))).exp.const_mul (q - a / (a + d))).const_add (a / (a + d))
  rw [hder.deriv]
  field_simp
  ring

/-- The depletion parameter β′ = b/a, which omits desorption, divided by β = b/(a + d), which includes it, equals 1 + d/a, that is 1 + n_m/(sJτ). -/
theorem depletion_parameter_ratio_without_to_with_desorption (a d b : ℝ) (ha : 0 < a) (hd : 0 < d) (hb : 0 < b) :
    b / a / (b / (a + d)) = 1 + d / a := by
  field_simp

end PrecursorCoverageAndTheDepletionParameter
